import Mathlib

/-!
# Electronic heat current at zero electric current

Electrons of charge −e in an isotropic parabolic band carry charge and heat along y, in linear response to a temperature gradient and an electrochemical field. Scattering is elastic with relaxation time τ(E). The temperature is th and its derivative with respect to y is grad. The symbol field stands for e𝓔 + dμ/dy, where 𝓔 is the electric field and μ the chemical potential measured from the band edge. The transport integrals k0, k1 and k2 are kₙ = ∫ Σ(E) (E − μ)ⁿ (−∂f₀/∂E) dE over energies E from 0 to ∞, where f₀ is the equilibrium distribution and Σ is the density of states times the directional mean of v_y² times τ. The electric current density is e·(k0·field + k1·grad/th), and the heat current density is −k1·field − k2·grad/th. The quantities th, grad, k0, k1 and, where it occurs, k2 are taken as positive.
-/

open Real

namespace ElectronicHeatCurrentAtZeroElectric

/-- If field equals −k1·grad/(th·k0), the electric current density divided by e is zero. -/
theorem electric_current_vanishes_at_open_circuit_field (th k0 k1 grad field : ℝ) (hth : 0 < th) (hk0 : 0 < k0) (hk1 : 0 < k1) (hgrad : 0 < grad)
    (efield : field = (-k1) * grad / (th * k0)) :
    k0 * field + k1 * grad / th = 0 := by
  subst efield
  field_simp
  ring

/-- For the same value of field, the heat current density equals −(k2 − k1²/k0)·grad/th. -/
theorem heat_current_at_open_circuit_field (th k0 k1 k2 grad field : ℝ) (hth : 0 < th) (hk0 : 0 < k0) (hk1 : 0 < k1) (hk2 : 0 < k2)
    (hgrad : 0 < grad) (efield : field = (-k1) * grad / (th * k0)) :
    (-k1) * field - k2 * grad / th = (-(k2 - k1 ^ 2 / k0)) * grad / th := by
  subst efield
  ring

end ElectronicHeatCurrentAtZeroElectric
